import Mathlib

/-!
# Cusp conditions and correlation holes in Becke's real-space model

In atomic units, electrons a distance u apart interact through lam/u, with coupling strength lam and fixed spin densities. The correlation hole is the direction-averaged density of electrons around a reference electron minus its value at lam = 0. At small u, that uncoupled density is rb for opposite spins (the β density at an α reference electron) and DD·u²/3 for parallel spins, where DD = Σᵢ|∇φᵢ|² − |∇ρ|²/(4ρ) for the occupied real orbitals φᵢ and density ρ of that spin. The cusp conditions make the coupled densities proportional to 1 + lam·u and u²(1 + lam·u/2), respectively. Becke's model normalises them so that each hole, before damping, vanishes at its correlation length u = z. Integration over lam from 0 to 1 introduces g(t) = 1 − ln(1 + t)/t, whose value is gt, with t = z for opposite and t = z/2 for parallel spins.
-/

open Real

namespace CuspConditionsAndCorrelationHolesIn

/-- The square of the s-wave radial factor 1 + lam·u/2 of an opposite-spin pair has slope lam with respect to u at u = 0. -/
theorem opposite_spin_cusp_slope (lam : ℝ) (hlam : 0 < lam) :
    deriv (fun u ↦ (1 + lam * u / 2) ^ 2) 0 = lam := by
  have hder : HasDerivAt (fun u ↦ (1 + lam * u / 2) ^ 2) _ 0 :=
    ((((hasDerivAt_id' _).const_mul lam).div_const 2).const_add 1).fun_pow 2
  rw [hder.deriv]
  ring

/-- Subtracting the uncoupled density rb from the short-range opposite-spin density rb(1 + lam·u)/(1 + lam·z) gives the undamped hole lam·(u − z)·rb/(1 + lam·z). -/
theorem undamped_opposite_spin_hole (u z lam rb : ℝ) (hu : 0 < u) (hz : 0 < z) (hlam : 0 < lam) (hrb : 0 < rb) :
    rb * (1 + lam * u) / (1 + lam * z) - rb = lam * (u - z) * rb / (1 + lam * z) := by
  field_simp
  ring

/-- Subtracting the uncoupled term DD·u²/3 from the short-range parallel-spin density DD·u²(1 + lam·u/2)/[3(1 + lam·z/2)] gives the undamped hole lam·u²(u − z)·DD/[6(1 + lam·z/2)]. -/
theorem undamped_parallel_spin_hole (u z lam DD : ℝ) (hu : 0 < u) (hz : 0 < z) (hlam : 0 < lam) (hDD : 0 < DD) :
    DD * u ^ 2 * (1 + lam * u / 2) / (3 * (1 + lam * z / 2)) - DD * u ^ 2 / 3 = lam * u ^ 2 * (u - z) * DD / (6 * (1 + lam * z / 2)) := by
  field_simp
  ring

/-- For t > 0, the factor g(t) = 1 − ln(1 + t)/t satisfies t·g′(t) = t/(1 + t) − g(t). -/
theorem coupling_factor_derivative_identity (t gt : ℝ) (ht : 0 < t) (egt : gt = 1 - log (1 + t) / t) :
    t * deriv (fun t ↦ 1 - log (1 + t) / t) t = t / (1 + t) - gt := by
  subst egt
  have hder : HasDerivAt (fun t ↦ 1 - log (1 + t) / t) _ t :=
    ((((hasDerivAt_id' _).const_add 1).log (by positivity)).fun_div (hasDerivAt_id' _) (by positivity)).const_sub 1
  rw [hder.deriv]
  field_simp
  ring

end CuspConditionsAndCorrelationHolesIn
